import Mathlib

/-!
# Stereographic projection in Fock's solution of the two-dimensional hydrogen-like atom

A particle bound in a plane by the potential −Z/r obeys a momentum-space integral equation whose kernel is inversely proportional to the distance between two momenta. Fock's method projects the momentum plane onto the unit sphere, keeping the azimuth. In the theorems, k > 0 is the scale of the projection, q > 0 and p > 0 are the magnitudes of two momenta, and ph is the difference of their azimuths. The projection is defined by cq = (q² − k²)/(q² + k²) and w = 2k/(q² + k²): the image of the first momentum has a polar angle with cosine cq and sine w·q. Likewise cp = (p² − k²)/(p² + k²) and wp = 2k/(p² + k²) give the cosine cp and sine wp·p for the second. The scalar product of the two image vectors is then w·q·wp·p·cos ph + cq·cp.
-/

open Real

namespace StereographicProjectionInFockSSolution

/-- The squares of w·q and cq, the sine and cosine assigned to the polar angle of the projected momentum, add up to 1. -/
theorem projected_momentum_lies_on_unit_sphere (q k cq w : ℝ) (hq : 0 < q) (hk : 0 < k) (ecq : cq = (q ^ 2 - k ^ 2) / (q ^ 2 + k ^ 2))
    (ew : w = 2 * k / (q ^ 2 + k ^ 2)) :
    (w * q) ^ 2 + cq ^ 2 = 1 := by
  subst ew ecq
  field_simp
  ring

/-- One minus the cosine of the polar angle equals the projection scale k times the factor w. -/
theorem one_sub_cos_polar_angle_eq_scale_mul_weight (q k cq w : ℝ) (hq : 0 < q) (hk : 0 < k) (ecq : cq = (q ^ 2 - k ^ 2) / (q ^ 2 + k ^ 2))
    (ew : w = 2 * k / (q ^ 2 + k ^ 2)) :
    1 - cq = k * w := by
  subst ew ecq
  field_simp
  ring

/-- The squared chord between the images of two momenta, written as 2 minus twice their scalar product, equals w·wp times the squared distance q² + p² − 2qp·cos ph between the momenta in the plane. -/
theorem chord_sq_eq_weights_mul_momentum_distance_sq (q p k ph cp cq w wp : ℝ) (hq : 0 < q) (hp : 0 < p) (hk : 0 < k)
    (ecp : cp = (p ^ 2 - k ^ 2) / (p ^ 2 + k ^ 2))
    (ecq : cq = (q ^ 2 - k ^ 2) / (q ^ 2 + k ^ 2)) (ew : w = 2 * k / (q ^ 2 + k ^ 2))
    (ewp : wp = 2 * k / (p ^ 2 + k ^ 2)) :
    2 - 2 * (w * q * wp * p * cos ph + cq * cp) = w * wp * (q ^ 2 + p ^ 2 - 2 * q * p * cos ph) := by
  subst ewp ew ecq ecp
  field_simp
  ring

end StereographicProjectionInFockSSolution
